import Mathlib

/-!
# Folding the Kramers–Kronig kernel onto positive frequencies

A linear, time-invariant response that is causal, real and has fading memory has a frequency-dependent response function χ with high-frequency limit χ∞. The real and imaginary parts of χ − χ∞ at a frequency ω are related by principal-value integrals over all real frequencies w, with the kernel 1/(w − ω). On the real axis Im χ is odd and Re χ − χ∞ is even. Substituting w → −w on the negative half of each integral therefore gives the sum of 1/(w − ω) and 1/(w + ω) for the odd numerator, and their difference for the even one. The theorems are the two algebraic identities that combine these fractions into the kernels of the Kramers–Kronig relations. In them, w is the positive integration frequency and om is the positive frequency ω at which the response is evaluated, with w ≠ ω.
-/

open Real

namespace FoldingTheKramersKronigKernelOnto

/-- For distinct positive frequencies w and ω, the folded kernel 1/(w − ω) + 1/(w + ω), which multiplies the odd function Im χ(w), equals 2w/(w² − ω²). -/
theorem folded_kernel_for_odd_numerator (w om : ℝ) (hw : 0 < w) (hom : 0 < om) (hne : w - om ≠ 0) (hne1 : w ^ 2 - om ^ 2 ≠ 0) :
    1 / (w - om) + 1 / (w + om) = 2 * w / (w ^ 2 - om ^ 2) := by
  field_simp
  ring

/-- For distinct positive frequencies w and ω, the folded kernel 1/(w − ω) − 1/(w + ω), which multiplies the even function Re χ(w) − χ∞, equals 2ω/(w² − ω²). -/
theorem folded_kernel_for_even_numerator (w om : ℝ) (hw : 0 < w) (hom : 0 < om) (hne : w - om ≠ 0) (hne1 : w ^ 2 - om ^ 2 ≠ 0) :
    1 / (w - om) - 1 / (w + om) = 2 * om / (w ^ 2 - om ^ 2) := by
  field_simp
  ring

end FoldingTheKramersKronigKernelOnto
